import Mathlib

/-!
# Two algebraic identities in the coupling of angular momenta

Two commuting angular momenta with fixed quantum numbers j₁ and j₂ (in units of ħ) couple to multiplets |J M⟩, with J = |j₁−j₂|, …, j₁+j₂ and M = −J, …, J. The ladder operators Ĵ± have coefficients a(J,M) = √[(J−M)(J+M+1)], and Ĵ₊Ĵ₋ = Ĵ² − Ĵz(Ĵz−1) has the eigenvalue J(J+1) − M(M−1) on |J M⟩. The number of coupled states, the sum of 2J+1 over the allowed J, telescopes to (j₁+j₂+1)² − (j₁−j₂)². The number of product states |j₁ m₁⟩|j₂ m₂⟩ is (2j₁+1)(2j₂+1).

In the first theorem, x is the total angular momentum quantum number J and y is its projection M. In the second, x is j₁ and y is j₂. Both theorems are algebraic identities, stated for positive real x and y.
-/

open Real

namespace TwoAlgebraicIdentitiesInTheCoupling

/-- For positive J and M, the expression J(J+1) − M(M−1) for the eigenvalue of Ĵ₊Ĵ₋ factors as (J−(M−1))(J+(M−1)+1), the expression for the squared ladder coefficient a(J,M−1)². -/
theorem ladder_eigenvalue_eq_squared_coefficient (x y : ℝ) (hx : 0 < x) (hy : 0 < y) :
    x * (x + 1) - y * (y - 1) = (x - (y - 1)) * (x + (y - 1) + 1) := by
  ring

/-- For positive j₁ and j₂, the telescoped count of coupled states, (j₁+j₂+1)² − (j₁−j₂)², equals the count of product states, (2j₁+1)(2j₂+1). -/
theorem telescoped_coupled_count_eq_product_count (x y : ℝ) (hx : 0 < x) (hy : 0 < y) :
    (x + y + 1) ^ 2 - (x - y) ^ 2 = (2 * x + 1) * (2 * y + 1) := by
  ring

end TwoAlgebraicIdentitiesInTheCoupling
